import Mathlib

/-!
# Partition of a metal acceptor between lightly doped and n⁺ regions

A metal acceptor equilibrates between lightly doped region 1 and n⁺ region 2 of one semiconductor. Electrons obey Boltzmann statistics. The neutral atom has two spin states, with equal energy in both regions; the ionized atom has one state.

With Fermi level F and acceptor level E_A measured from the local intrinsic level, x = F/(k_BT) and a = E_A/(k_BT). Each neutral state has weight 1, the ionized state exp(x−a). In region 1 this ionized weight is y; in region 2 it is rr·y, where rr = n₂/n₁ is the electron concentration ratio. At low filling, the metal concentration ratio C₂/C₁ is k = (2+rr·y)/(2+y).

For a site holding at most one atom, za is the summed weight 2+exp(x−a), and l is the metal reservoir's activity, including the neutral atom's Boltzmann factor.
-/

open Real

namespace PartitionOfAMetalAcceptorBetween

/-- For positive y and rr, the concentration ratio k = (2 + rr·y)/(2 + y) equals 1 + f₁·(rr − 1), where f₁ = y/(2 + y) is the ionized fraction of the metal in region 1. -/
theorem concentration_ratio_from_ionized_fraction (y rr : ℝ) (hy : 0 < y) (hrr : 0 < rr) :
    1 + y / (2 + y) * (rr - 1) = (2 + rr * y) / (2 + y) := by
  field_simp
  ring

/-- For positive x and a, the derivative of ln(2 + exp(x − a)), the logarithm of the atom's summed weight on one site, with respect to the reduced Fermi level x equals the ionized fraction 1/(1 + 2·exp(a − x)). -/
theorem deriv_log_weight_eq_ionized_fraction (x a : ℝ) (hx : 0 < x) (ha : 0 < a) :
    deriv (fun x ↦ log (2 + exp (x - a))) x = 1 / (1 + 2 * exp (a - x)) := by
  have hder : HasDerivAt (fun x ↦ log (2 + exp (x - a))) _ x :=
    (((hasDerivAt_id' _).sub_const a).exp.const_add 2).log (by positivity)
  rw [hder.deriv]
  simp only [Real.exp_add, Real.exp_sub, Real.exp_neg]
  field_simp
  ring

/-- For positive l and za, the activity l times the derivative of ln(1 + l·za), the logarithm of the site's sum over states, with respect to l equals the site's mean occupancy l·za/(1 + l·za). -/
theorem activity_mul_deriv_log_site_sum_eq_occupancy (l za : ℝ) (hl : 0 < l) (hza : 0 < za) :
    l * deriv (fun l ↦ log (1 + l * za)) l = l * za / (1 + l * za) := by
  have hder : HasDerivAt (fun l ↦ log (1 + l * za)) _ l :=
    (((hasDerivAt_id' _).mul_const za).const_add 1).log (by positivity)
  rw [hder.deriv]
  ring

end PartitionOfAMetalAcceptorBetween
